import Mathlib

/-!
# Steady current–voltage curve of a self-heating activated conductor

A conductor at uniform temperature T carries the current I = (V/R₀)·exp(−E_a/(kT)) at voltage V. Here E_a > 0 is the constant activation energy, k is Boltzmann's constant, and R₀ is the high-temperature limit of the resistance V/I. In the steady state, Joule heating balances heat loss to surroundings at temperature T₀ through a constant thermal resistance R_th, so T = T₀ + R_th·I·V.

In the theorems, t = T/T₀ is the conductor temperature in units of the ambient temperature, and a = E_a/(kT₀) is the activation energy in units of kT₀. The steady state then gives V² = (R₀T₀/R_th)·(t − 1)·exp(a/t) and I² = (T₀/(R_th·R₀))·(t − 1)·exp(−a/t).
-/

open Real

namespace SteadyCurrentVoltageCurveOfA

/-- The derivative of the squared steady voltage, in units of R₀T₀/R_th, with respect to the reduced temperature t is exp(a/t) times the factor 1 − a(t − 1)/t². -/
theorem deriv_scaled_voltage_sq_wrt_temperature (t a : ℝ) (ht : 0 < t) (ha : 0 < a) :
    deriv (fun t ↦ (t - 1) * exp (a / t)) t = exp (a / t) * (1 - a * (t - 1) / t ^ 2) := by
  have hder : HasDerivAt (fun t ↦ (t - 1) * exp (a / t)) _ t :=
    ((hasDerivAt_id' _).sub_const 1).fun_mul ((hasDerivAt_const _ a).fun_div (hasDerivAt_id' _) (by positivity)).exp
  rw [hder.deriv]
  ring

/-- The derivative of the squared steady current, in units of T₀/(R_th·R₀), with respect to the reduced temperature t is exp(−a/t) times the factor 1 + a(t − 1)/t². -/
theorem deriv_scaled_current_sq_wrt_temperature (t a : ℝ) (ht : 0 < t) (ha : 0 < a) :
    deriv (fun t ↦ (t - 1) * exp ((-a) / t)) t = exp ((-a) / t) * (1 + a * (t - 1) / t ^ 2) := by
  have hder : HasDerivAt (fun t ↦ (t - 1) * exp ((-a) / t)) _ t :=
    ((hasDerivAt_id' _).sub_const 1).fun_mul ((hasDerivAt_const _ (-a)).fun_div (hasDerivAt_id' _) (by positivity)).exp
  rw [hder.deriv]
  ring

/-- For an activation energy of 4kT₀ (a = 4), the factor 1 − a(t − 1)/t² in the temperature derivative of the squared voltage equals (t − 2)²/t². -/
theorem voltage_slope_factor_eq_square_at_four (t : ℝ) (ht : 0 < t) :
    1 - 4 * (t - 1) / t ^ 2 = (t - 2) ^ 2 / t ^ 2 := by
  field_simp
  ring

end SteadyCurrentVoltageCurveOfA
